import Mathlib

/-!
# Ambipolar diffusivity of oxygen vacancies and electrons in an oxide

Doubly positive oxygen vacancies and electrons diffuse along one direction in an isothermal oxide, under local neutrality and zero electric current. Both carriers are dilute, ideal and nondegenerate, with constant diffusivities and Nernst–Einstein mobilities. Dopants are uniform, immobile and fully ionised; holes, trapping and interior reactions are left out.

Dv and cv are the diffusivity and number density of the vacancies. r is the electron diffusivity divided by Dv, and s is the electron number density divided by cv. The vacancy flux is −D times the gradient of cv, which defines the ambipolar diffusivity D. The ratio D/Dv is f = r(s + 4)/(rs + 4), and f2 = 3r/(r + 2) is its value without dopants, where s = 2. w is the net density of singly charged acceptors divided by cv, negative for donors, so that s = 2 − w.
-/

open Real

namespace AmbipolarDiffusivityOfOxygenVacanciesAnd

/-- At s = 2, the undoped oxide, the ratio D/Dv equals 3r/(r + 2). -/
theorem diffusivity_ratio_undoped (r f2 : ℝ) (hr : 0 < r) (ef2 : f2 = 3 * r / (r + 2)) :
    r * (2 + 4) / (r * 2 + 4) = f2 := by
  subst ef2
  field_simp
  ring

/-- At fixed s, the derivative of D/Dv with respect to r at r = 0 is (s + 4)/4. -/
theorem deriv_diffusivity_ratio_at_zero_electron_diffusivity (s : ℝ) (hs : 0 < s) (hne : 0 * s + 4 ≠ 0) :
    deriv (fun r ↦ r * (s + 4) / (r * s + 4)) 0 = (s + 4) / 4 := by
  have hder : HasDerivAt (fun r ↦ r * (s + 4) / (r * s + 4)) _ 0 :=
    ((hasDerivAt_id' _).mul_const (s + 4)).fun_div (((hasDerivAt_id' _).mul_const s).add_const 4) (by positivity)
  rw [hder.deriv]
  ring

/-- At r = 4/s, the ratio D/Dv is half of 1 + 4/s, its plateau for fast electrons. -/
theorem diffusivity_ratio_at_r_eq_four_div_s (s : ℝ) (hs : 0 < s) :
    4 / s * (s + 4) / (4 / s * s + 4) = (1 + 4 / s) / 2 := by
  field_simp
  ring

/-- At fixed r, the derivative of D/Dv with respect to the density ratio s at s = 0 is −r(r − 1)/4. -/
theorem deriv_diffusivity_ratio_at_zero_electron_density (r : ℝ) (hr : 0 < r) (hne : r * 0 + 4 ≠ 0) :
    deriv (fun s ↦ r * (s + 4) / (r * s + 4)) 0 = (-r) * (r - 1) / 4 := by
  have hder : HasDerivAt (fun s ↦ r * (s + 4) / (r * s + 4)) _ 0 :=
    (((hasDerivAt_id' _).add_const 4).const_mul r).fun_div (((hasDerivAt_id' _).const_mul r).add_const 4) (by positivity)
  rw [hder.deriv]
  ring

/-- At the density ratio s = 4/r, the ratio D/Dv equals (r + 1)/2. -/
theorem diffusivity_ratio_at_s_eq_four_div_r (r : ℝ) (hr : 0 < r) :
    r * (4 / r + 4) / (r * (4 / r) + 4) = (r + 1) / 2 := by
  field_simp
  ring

/-- At four electrons per vacancy, s = 4, the ratio D/Dv equals 2r/(r + 1). -/
theorem diffusivity_ratio_at_s_eq_four (r : ℝ) (hr : 0 < r) :
    r * (4 + 4) / (r * 4 + 4) = 2 * r / (r + 1) := by
  field_simp
  ring

/-- At fixed r, the derivative of D/Dv with respect to the acceptor ratio w at w = 0 is the undoped value f2 times (r − 1)/(3(r + 2)). -/
theorem deriv_diffusivity_ratio_at_zero_doping (r f2 : ℝ) (hr : 0 < r) (hne : r * (2 - 0) + 4 ≠ 0) (ef2 : f2 = 3 * r / (r + 2)) :
    deriv (fun w ↦ r * (2 - w + 4) / (r * (2 - w) + 4)) 0 = f2 * (r - 1) / (3 * (r + 2)) := by
  subst ef2
  have hder : HasDerivAt (fun w ↦ r * (2 - w + 4) / (r * (2 - w) + 4)) _ 0 :=
    ((((hasDerivAt_id' _).const_sub 2).add_const 4).const_mul r).fun_div ((((hasDerivAt_id' _).const_sub 2).const_mul r).add_const 4) (by positivity)
  rw [hder.deriv]
  field_simp
  ring

end AmbipolarDiffusivityOfOxygenVacanciesAnd
